import Mathlib

/-!
# London model of a 4n+2 annulene in a magnetic field: bond phase and magnetic moment

A planar Hückel ring of N = 4n+2 sites, with area S, site energy α and resonance integral β < 0, lies in a uniform magnetic field B along its normal, with vector potential A = (B/2)(−y, x). In the London approximation, the matrix element between sites R₁ and R₂ acquires the phase (e/ħ)(A(R₁) − A(R₂))·(R₁ + R₂)/2, where e is the elementary charge. For flux below h/(2e) in magnitude, the ground-state π energy, taken as given here, is E = Nα + 4β cos(eSB/(ħN))/sin(π/N). The magnetic moment is m = −dE/dB.

In the first theorem, R₁ = (x1, y1), R₂ = (x2, y2) and b = B. In the second, N = 18, q = eS/ħ, w = −β > 0 and z = B > 0, so the differentiated function is 18α − E.
-/

open Real

namespace LondonModelOfANAnnulene

/-- The difference of the vector potentials at two sites, dotted with their midpoint, equals B/2 times the normal component of R₁ × R₂. -/
theorem vector_potential_difference_dot_midpoint_eq_cross_product (x1 x2 y1 y2 b : ℝ) :
    b / 2 * ((-(y1 - y2)) * (x1 + x2) / 2 + (x1 - x2) * (y1 + y2) / 2) = b / 2 * (x1 * y2 - y1 * x2) := by
  ring

/-- For the 18-site ring, minus the field derivative of 18α − E = 4w cos(qz/18)/sin(π/18), which is dE/dB = −m, equals (4w/sin(π/18))·(q/18)·sin(qz/18). -/
theorem field_derivative_of_eighteen_site_ring_energy (q w z : ℝ) (hq : 0 < q) (hw : 0 < w) (hz : 0 < z) (hne : sin (π / 18) ≠ 0) :
    -deriv (fun z ↦ 4 * w * cos (q * z / 18) / sin (π / 18)) z = 4 * w / sin (π / 18) * q / 18 * sin (q * z / 18) := by
  have hder : HasDerivAt (fun z ↦ 4 * w * cos (q * z / 18) / sin (π / 18)) _ z :=
    ((((hasDerivAt_id' _).const_mul q).div_const 18).cos.const_mul (4 * w)).div_const (sin (π / 18))
  rw [hder.deriv]
  ring

end LondonModelOfANAnnulene
